import Mathlib

/-!
# Three-phonon merging and the drifting Bose distribution

In a crystal, phonons 1 and 2 merge into phonon 3, or phonon 3 splits into them. Energy is conserved, and wave vector is conserved up to a reciprocal lattice vector. x1 and x2 are the phonon energies ħω₁ and ħω₂ divided by k_BT; b1, b2 and b3 are the Bose occupations at x1, x2 and x1 + x2. m1, m2 and m3 are any positive mean occupations of uncorrelated modes. The net merging rate, divided by its coupling coefficient W, is m1·m2·(m3 + 1) − (m1 + 1)·(m2 + 1)·m3.

For a distribution drifting at constant velocity, w1 and w2 are angular frequencies, uv is the drift velocity along its direction, and k1, k2 and Gv are the components along it of the two wave vectors and the reciprocal lattice vector. Phonon 3 has frequency w1 + w2 and wave-vector component k1 + k2 − Gv. d is ħ/k_BT times wave-vector component times uv, for phonon 1.
-/

open Real

namespace ThreePhononMergingAndTheDrifting

/-- When the energy of phonon 3 is the sum of the energies of phonons 1 and 2, their Bose occupations satisfy 1 + b1 + b2 = b1·b2/b3. -/
theorem one_add_bose_occupations_eq_mul_div (x1 x2 b1 b2 b3 : ℝ) (hx1 : 0 < x1) (hx2 : 0 < x2) (hne : exp x1 - 1 ≠ 0)
    (hne1 : exp x2 - 1 ≠ 0) (hne2 : exp (x1 + x2) - 1 ≠ 0) (hne3 : b3 ≠ 0)
    (eb1 : b1 = 1 / (exp x1 - 1)) (eb2 : b2 = 1 / (exp x2 - 1))
    (eb3 : b3 = 1 / (exp (x1 + x2) - 1)) :
    1 + b1 + b2 = b1 * b2 / b3 := by
  subst eb3 eb2 eb1
  simp only [Real.exp_add, Real.exp_sub, Real.exp_neg]
  field_simp
  ring

/-- The net merging rate divided by W falls with the occupation m3 of phonon 3, at fixed m1 and m2, with slope of magnitude 1 + m1 + m2. -/
theorem neg_deriv_net_merging_rate_wrt_third_occupation (m1 m2 m3 : ℝ) (hm1 : 0 < m1) (hm2 : 0 < m2) (hm3 : 0 < m3) :
    -deriv (fun m3 ↦ m1 * m2 * (m3 + 1) - (m1 + 1) * (m2 + 1) * m3) m3 = 1 + m1 + m2 := by
  have hder : HasDerivAt (fun m3 ↦ m1 * m2 * (m3 + 1) - (m1 + 1) * (m2 + 1) * m3) _ m3 :=
    (((hasDerivAt_id' _).add_const 1).const_mul (m1 * m2)).fun_sub ((hasDerivAt_id' _).const_mul ((m1 + 1) * (m2 + 1)))
  rw [hder.deriv]
  ring

/-- With each frequency reduced by wave-vector component times drift velocity, the value for phonon 3 minus those for phonons 1 and 2 is Gv·uv. -/
theorem drift_shifted_frequency_mismatch (w1 w2 k1 k2 Gv uv : ℝ) :
    w1 + w2 - (k1 + k2 - Gv) * uv - (w1 - k1 * uv) - (w2 - k2 * uv) = Gv * uv := by
  ring

/-- The derivative of the drifting Bose occupation of phonon 1 with respect to the shift d, taken at d = 0, is b1·(b1 + 1). -/
theorem deriv_bose_occupation_wrt_drift_shift_at_zero (x1 b1 : ℝ) (hx1 : 0 < x1) (hne : exp x1 - 1 ≠ 0) (hne1 : exp (x1 - 0) - 1 ≠ 0)
    (eb1 : b1 = 1 / (exp x1 - 1)) :
    deriv (fun d ↦ 1 / (exp (x1 - d) - 1)) 0 = b1 * (b1 + 1) := by
  subst eb1
  have hder : HasDerivAt (fun d ↦ 1 / (exp (x1 - d) - 1)) _ 0 :=
    (hasDerivAt_const _ 1).fun_div (((hasDerivAt_id' _).const_sub x1).exp.sub_const 1) (by positivity)
  rw [hder.deriv]
  field_simp
  ring

end ThreePhononMergingAndTheDrifting
